import Mathlib

/-!
# Steady heat flow through an oscillator thermometer between an ageing system and a bath

A classical harmonic oscillator of frequency ω serves as a thermometer. It is coupled weakly and linearly to a slowly ageing system with short memory, and to its own heat bath. Its mean energy E is taken to obey

dE/dt = G·(k_B·Te − E) + gg·(k_B·Ts − E),

where the first term is the heat flux from the system into the oscillator. G is the energy damping rate due to the system, gg the damping rate due to the bath, and Ts the bath temperature. Te is the system's effective temperature, k_B·Te = ω·Re C̃/χ″, with C̃ the one-sided Fourier transform of the coupled observable's correlation function and χ″ the absorptive part of its response. All four quantities are positive. The theorems are algebraic identities for the steady state, with energies and fluxes divided by k_B.
-/

open Real

namespace SteadyHeatFlowThroughAnOscillator

/-- At E/k_B = (G·Te + gg·Ts)/(G + gg), the heat flux from the system, G·(Te − E/k_B), plus the input from the bath, gg·Ts, equals the loss to the bath, gg·E/k_B. -/
theorem weighted_mean_temperature_balances_energy (G gg Te Ts : ℝ) (hG : 0 < G) (hgg : 0 < gg) (hTe : 0 < Te) (hTs : 0 < Ts) :
    G * (Te - (G * Te + gg * Ts) / (G + gg)) + gg * Ts = gg * (G * Te + gg * Ts) / (G + gg) := by
  field_simp
  ring

/-- At E/k_B = (G·Te + gg·Ts)/(G + gg), the heat flux from the system into the oscillator, divided by k_B, equals the temperature difference Te − Ts times G·gg/(G + gg), the series combination of the two damping rates. -/
theorem steady_heat_flux_series_form (G gg Te Ts : ℝ) (hG : 0 < G) (hgg : 0 < gg) (hTe : 0 < Te) (hTs : 0 < Ts) :
    G * (Te - (G * Te + gg * Ts) / (G + gg)) = G * gg * (Te - Ts) / (G + gg) := by
  field_simp
  ring

end SteadyHeatFlowThroughAnOscillator
